import Mathlib

/-!
# Electronic thermal conductivity with separate electron and lattice temperatures

In a metal, the electrons have temperature te and the lattice has temperature tl. The electrons follow a local Fermi-Dirac distribution with te far below the Fermi temperature, and the phonons are thermal. Both temperatures change little over one electron mean free path and during one relaxation time. The electronic heat capacity per volume is g·te, and v is the Fermi speed. Electron-electron collisions contribute the rate a·te² and phonons the rate b·tl; the two rates add up to the inverse relaxation time. The electronic thermal conductivity is one third of v² times the heat capacity per volume times the relaxation time, which is v²·g·te / (3(a·te² + b·tl)).
-/

open Real

namespace ElectronicThermalConductivityWithSeparateElectron

/-- The electronic thermal conductivity equals its phonon-limited form, v²·g/(3b) times te/tl, divided by one plus the ratio of the electron-electron rate to the phonon rate. -/
theorem conductivity_eq_phonon_limit_div_one_add_rate_ratio (a b v g te tl : ℝ) (ha : 0 < a) (hb : 0 < b) (hv : 0 < v) (hg : 0 < g) (hte : 0 < te)
    (htl : 0 < tl) :
    v ^ 2 * g * te / (3 * (a * te ^ 2 + b * tl)) = v ^ 2 * g / (3 * b) * (te / tl) / (1 + te ^ 2 * a / (b * tl)) := by
  field_simp
  ring

/-- At fixed lattice temperature, the derivative of te/(a·te² + b·tl), the conductivity without its constant factor v²·g/3, with respect to the electron temperature is the phonon rate minus the electron-electron rate, divided by the square of the total rate. -/
theorem deriv_conductivity_factor_wrt_electron_temperature (a b te tl : ℝ) (ha : 0 < a) (hb : 0 < b) (hte : 0 < te) (htl : 0 < tl) :
    deriv (fun te ↦ te / (a * te ^ 2 + b * tl)) te = (b * tl - a * te ^ 2) / (a * te ^ 2 + b * tl) ^ 2 := by
  have hder : HasDerivAt (fun te ↦ te / (a * te ^ 2 + b * tl)) _ te :=
    (hasDerivAt_id' _).fun_div ((((hasDerivAt_id' _).fun_pow 2).const_mul a).add_const (b * tl)) (by positivity)
  rw [hder.deriv]
  ring

end ElectronicThermalConductivityWithSeparateElectron
